import Mathlib

/-!
# Average Arrhenius rate with Gaussian barrier errors

An ensemble of machine-learned potentials predicts the barrier for the dissociation of a water molecule adsorbed on zirconia. Each potential gives an Arrhenius rate constant, with the same prefactor for all, and the rate constants are averaged over the distribution of barrier errors. The errors are assumed to be Gaussian with mean zero and standard deviation s. The prefactor and s do not depend on temperature.

Energies are per molecule. The correct barrier is en, and x is the error of a predicted barrier, predicted minus correct. The thermal energy t is Boltzmann's constant times the temperature, and b = 1/t is the inverse thermal energy.
-/

open Real

namespace AverageArrheniusRateWithGaussianBarrier

/-- The exponent of the Gaussian error density times the rate factor exp(−b·x) is that of a Gaussian of the same width s centred at −b·s², plus the term b²·s²/2, which does not contain x. -/
theorem rate_weighted_error_exponent_complete_square (x b s : ℝ) (hb : 0 < b) (hs : 0 < s) :
    (-x ^ 2) / (2 * s ^ 2) - b * x = (-(x + b * s ^ 2) ^ 2) / (2 * s ^ 2) + b ^ 2 * s ^ 2 / 2 := by
  field_simp
  ring

/-- Let the logarithm of the average rate constant divided by the prefactor be −en/t + s²/(2t²). Then the apparent activation energy, t² times the derivative of this logarithm with respect to t, is en − s²/t. -/
theorem apparent_activation_energy_of_average_rate (s t en : ℝ) (hs : 0 < s) (ht : 0 < t) (hen : 0 < en) :
    t ^ 2 * deriv (fun t ↦ (-en) / t + s ^ 2 / (2 * t ^ 2)) t = en - s ^ 2 / t := by
  have hder : HasDerivAt (fun t ↦ (-en) / t + s ^ 2 / (2 * t ^ 2)) _ t :=
    ((hasDerivAt_const _ (-en)).fun_div (hasDerivAt_id' _) (by positivity)).fun_add ((hasDerivAt_const _ (s ^ 2)).fun_div (((hasDerivAt_id' _).fun_pow 2).const_mul 2) (by positivity))
  rw [hder.deriv]
  field_simp
  ring

end AverageArrheniusRateWithGaussianBarrier
